import Mathlib

/-!
# Current fraction, transference number and thermodynamic factor from a polarized lithium cell

A 1:1 lithium salt in one neutral solvent, with constant coefficients, lies between two lithium electrodes under a small constant voltage u. The electrolyte has thickness ell, salt concentration cc, conductivity ks and salt diffusion coefficient Ds. Fs is the Faraday constant and G the gas constant times temperature. ts is the cation transference number relative to the solvent, and X = 1 + d ln γ/d ln m, with molality m and mean molal activity coefficient γ. NeS is the Newman number. jini and jst are the initial and steady current densities; y and z are the initial and steady area-specific resistances of both interfaces together. drS = ell·NeS/ks is the steady minus the initial electrolyte resistance, per unit area. wS is the concentration-cell slope dU/d ln m, with U the cell voltage. dp and dm are the cation and anion diffusion coefficients.
-/

open Real

namespace CurrentFractionTransferenceNumberAndThermodynamic

/-- The ratio of steady to initial current, corrected for the interfacial resistances, equals 1/(1 + NeS). -/
theorem corrected_current_fraction_eq_inv_one_add_newman (Fs G ks Ds cc X ell u y z ts NeS jini jst : ℝ) (hFs : 0 < Fs) (hG : 0 < G)
    (hks : 0 < ks) (hDs : 0 < Ds) (hcc : 0 < cc) (hX : 0 < X) (hell : 0 < ell) (hu : 0 < u)
    (hy : 0 < y) (hz : 0 < z) (hts : 0 < ts) (hne : z + ell / ks * (1 + NeS) ≠ 0)
    (hne1 : jini * (u - jst * z) ≠ 0) (hne2 : 1 + NeS ≠ 0)
    (eNeS : NeS = 2 * G * ks * (1 - ts) ^ 2 * X / (Fs ^ 2 * Ds * cc))
    (ejini : jini = u / (y + ell / ks)) (ejst : jst = u / (z + ell / ks * (1 + NeS))) :
    jst * (u - jini * y) / (jini * (u - jst * z)) = 1 / (1 + NeS) := by
  subst ejst ejini eNeS
  field_simp
  ring

/-- One minus the cation transference number equals Fs·Ds·cc·drS/(ell·wS), an expression in the resistance difference and the concentration-cell slope. -/
theorem one_sub_transference_from_resistance_rise_and_slope (Fs G ks Ds cc X ell ts NeS drS wS : ℝ) (hFs : 0 < Fs) (hG : 0 < G) (hks : 0 < ks)
    (hDs : 0 < Ds) (hcc : 0 < cc) (hX : 0 < X) (hell : 0 < ell) (hts : 0 < ts)
    (hne : ell * wS ≠ 0) (eNeS : NeS = 2 * G * ks * (1 - ts) ^ 2 * X / (Fs ^ 2 * Ds * cc))
    (edrS : drS = ell * NeS / ks) (ewS : wS = 2 * G * X * (1 - ts) / Fs) :
    Fs * Ds * cc * drS / (ell * wS) = 1 - ts := by
  subst ewS edrS eNeS
  field_simp

/-- The thermodynamic factor X equals ell·wS²/(2·G·Ds·cc·drS), which does not contain the transference number explicitly. -/
theorem thermodynamic_factor_from_resistance_rise_and_slope (Fs G ks Ds cc X ell ts NeS drS wS : ℝ) (hFs : 0 < Fs) (hG : 0 < G) (hks : 0 < ks)
    (hDs : 0 < Ds) (hcc : 0 < cc) (hX : 0 < X) (hell : 0 < ell) (hts : 0 < ts)
    (hne : 2 * G * Ds * cc * drS ≠ 0)
    (eNeS : NeS = 2 * G * ks * (1 - ts) ^ 2 * X / (Fs ^ 2 * Ds * cc))
    (edrS : drS = ell * NeS / ks) (ewS : wS = 2 * G * X * (1 - ts) / Fs) :
    ell * wS ^ 2 / (2 * G * Ds * cc * drS) = X := by
  subst ewS edrS eNeS
  grind

/-- With the ideal dilute expressions for conductivity, salt diffusion coefficient and transference number, and a thermodynamic factor of 1, the current fraction 1/(1 + Newman number) equals the cation transference number dp/(dp + dm). -/
theorem ideal_dilute_current_fraction_eq_transference (Fs G cc dp dm : ℝ) (hFs : 0 < Fs) (hG : 0 < G) (hcc : 0 < cc) (hdp : 0 < dp)
    (hdm : 0 < dm)
    (hne : 1 + 2 * G * (Fs ^ 2 * cc * (dp + dm) / G) * (1 - dp / (dp + dm)) ^ 2 * 1 / (Fs ^ 2 * (2 * dp * dm / (dp + dm)) * cc) ≠ 0) :
    1 / (1 + 2 * G * (Fs ^ 2 * cc * (dp + dm) / G) * (1 - dp / (dp + dm)) ^ 2 * 1 / (Fs ^ 2 * (2 * dp * dm / (dp + dm)) * cc)) = dp / (dp + dm) := by
  field_simp
  ring

end CurrentFractionTransferenceNumberAndThermodynamic
